import Mathlib

/-!
# Scatter of the capture time of a defect with an initially occupied hidden state

An oxide defect captures a charge through a hidden state M. It follows a Markov chain with constant positive rates a (1→M), b (M→1) and c (M→2, the capture); Sg = a+b+c. It starts in M with probability p, otherwise in state 1.

The following results of this model are taken as given. The survival probability decays with rates that are the roots of λ²−Sg·λ+ac. The scatter R is the variance of the capture time divided by its squared mean. For p = 0 it equals 1−2ac/Sg², written Rzero, or r0 where it is treated as a free positive parameter; 1−Rzero is its deficit relative to an exponential distribution. The initial occupation shortens the mean by the fraction x = pc/Sg, and R becomes Rx = (r0−x²)/(1−x)², whose first-order correction in x is 2·x·r0.
-/

open Real

namespace ScatterOfTheCaptureTimeOf

/-- The polynomial λ² − Sg·λ + ac, whose roots are the decay rates, takes the value −bc at λ = c. -/
theorem decay_rate_polynomial_at_capture_rate (a b c Sg : ℝ) (ha : 0 < a) (hb : 0 < b) (hc : 0 < c) (eSg : Sg = a + b + c) :
    c ^ 2 - Sg * c + a * c = (-b) * c := by
  subst eSg
  ring

/-- For x > 0 and x ≠ 1, the remainder Rx − r0 − 2·x·r0 of the first-order expansion of the scatter, divided by the first-order term 2·x·r0, equals x(3 − 1/r0 − 2x)/(2(1 − x)²). -/
theorem scatter_remainder_over_first_order_term (x r0 Rx : ℝ) (hx : 0 < x) (hr0 : 0 < r0) (hne : (1 - x) ^ 2 ≠ 0)
    (hne1 : 2 * (1 - x) ^ 2 ≠ 0) (eRx : Rx = (r0 - x ^ 2) / (1 - x) ^ 2) :
    (Rx - r0 - 2 * x * r0) / (2 * x * r0) = x * (3 - 1 / r0 - 2 * x) / (2 * (1 - x) ^ 2) := by
  subst eRx
  grind

/-- The first-order correction 2pc·Rzero/Sg to the scatter, divided by the deficit 1 − Rzero, equals p·Sg·Rzero/a. -/
theorem first_order_correction_over_deficit (a b c p Sg Rzero : ℝ) (ha : 0 < a) (hb : 0 < b) (hc : 0 < c) (hp : 0 < p)
    (hne : 1 - Rzero ≠ 0) (eSg : Sg = a + b + c) (eRzero : Rzero = 1 - 2 * a * c / Sg ^ 2) :
    2 * p * c * Rzero / Sg / (1 - Rzero) = p * Sg * Rzero / a := by
  subst eRzero eSg
  field_simp
  ring

/-- For x > 0 and x ≠ 1, the derivative of the scatter (r0 − x²)/(1 − x)² with respect to x, at fixed r0, is 2(r0 − x)/(1 − x)³. -/
theorem derivative_of_scatter_in_fractional_shortening (x r0 : ℝ) (hx : 0 < x) (hr0 : 0 < r0) (hne : (1 - x) ^ 2 ≠ 0) (hne1 : (1 - x) ^ 3 ≠ 0) :
    deriv (fun x ↦ (r0 - x ^ 2) / (1 - x) ^ 2) x = 2 * (r0 - x) / (1 - x) ^ 3 := by
  have hder : HasDerivAt (fun x ↦ (r0 - x ^ 2) / (1 - x) ^ 2) _ x :=
    (((hasDerivAt_id' _).fun_pow 2).const_sub r0).fun_div (((hasDerivAt_id' _).const_sub 1).fun_pow 2) hne
  rw [hder.deriv]
  grind

/-- For a start in state 1, the scatter Rzero minus 1 − c/(2(b + c)) equals the nonnegative quantity c(a − b − c)²/(2(b + c)·Sg²). -/
theorem gap_of_state_one_scatter_above_lower_bound (a b c Sg Rzero : ℝ) (ha : 0 < a) (hb : 0 < b) (hc : 0 < c) (eSg : Sg = a + b + c)
    (eRzero : Rzero = 1 - 2 * a * c / Sg ^ 2) :
    Rzero - (1 - c / (2 * (b + c))) = c * (a - b - c) ^ 2 / (2 * (b + c) * Sg ^ 2) := by
  subst eRzero eSg
  field_simp
  ring

end ScatterOfTheCaptureTimeOf
